import Mathlib

/-!
# Renormalised potential and EXP approximation for hard spheres with a tail

A classical fluid of number density z consists of hard spheres with a pair-potential tail w; β = 1/(k_BT). The Ornstein–Zernike equation is assumed. Fourier transforms at one wave number are: p of −βw; c0, href of the hard-sphere direct and total correlation functions; cfull, hfull of the full fluid's; Chat of the renormalised potential C; dd of the correction to the random phase approximation (RPA) cfull ≈ c0 + p; Nhat of the chains containing dd, the lone dd bond excluded. Sref and s0 denote the hard-sphere structure factor, SR the RPA one. In the theorem on the exponential (EXP) approximation, p is instead C(r) and y the hard-sphere radial distribution function g₀(r). In the screening theorem, y is the wave number and kap the inverse Debye length. Hypotheses take z, p, c0, dd, s0, y, kap positive and denominators nonzero.
-/

open Real

namespace RenormalisedPotentialAndExpApproximationFor

/-- The RPA structure factor 1/(1 − z·(c0 + p)) equals the hard-sphere structure factor Sref plus the density times the transformed renormalised potential Chat = p·Sref²/(1 − z·p·Sref). -/
theorem rpa_structure_factor_eq_reference_plus_chains (z p c0 Sref Chat : ℝ) (hz : 0 < z) (hp : 0 < p) (hc0 : 0 < c0) (hne : 1 - z * c0 ≠ 0)
    (hne1 : 1 - z * p * Sref ≠ 0) (hne2 : 1 - z * (c0 + p) ≠ 0)
    (eSref : Sref = 1 / (1 - z * c0)) (eChat : Chat = p * Sref ^ 2 / (1 - z * p * Sref)) :
    1 / (1 - z * (c0 + p)) = Sref + z * Chat := by
  subst eChat eSref
  grind

/-- In Fourier space, the total correlation function that belongs to the RPA direct correlation function c0 + p, minus that of the hard spheres, equals the renormalised potential Chat. -/
theorem rpa_total_correlation_minus_reference_eq_renormalised_potential (z p c0 Sref Chat href : ℝ) (hz : 0 < z) (hp : 0 < p) (hc0 : 0 < c0)
    (hne : 1 - z * c0 ≠ 0) (hne1 : 1 - z * p * Sref ≠ 0) (hne2 : 1 - z * (c0 + p) ≠ 0)
    (eSref : Sref = 1 / (1 - z * c0)) (eChat : Chat = p * Sref ^ 2 / (1 - z * p * Sref))
    (ehref : href = c0 / (1 - z * c0)) :
    (c0 + p) / (1 - z * (c0 + p)) - href = Chat := by
  subst ehref eChat eSref
  grind

/-- With x = z·p·s0, the derivative of −[x + ln(1 − x)]/2 with respect to the transformed tail p, at fixed z and s0, is z²/2 times the transformed renormalised potential p·s0²/(1 − z·p·s0). -/
theorem deriv_optimisation_integrand_eq_scaled_renormalised_potential (z p s0 : ℝ) (hz : 0 < z) (hp : 0 < p) (hs0 : 0 < s0) (hne : 1 - z * p * s0 ≠ 0) :
    deriv (fun p ↦ (-(z * p * s0 + log (1 - z * p * s0))) / 2) p = z ^ 2 / 2 * p * s0 ^ 2 / (1 - z * p * s0) := by
  have hder : HasDerivAt (fun p ↦ (-(z * p * s0 + log (1 - z * p * s0))) / 2) _ p :=
    ((((hasDerivAt_id' _).const_mul z).mul_const s0).fun_add (((((hasDerivAt_id' _).const_mul z).mul_const s0).const_sub 1).log hne)).fun_neg.div_const 2
  rw [hder.deriv]
  grind

/-- If the transformed direct correlation function is cfull = c0 + p + dd, the transformed total correlation function is hfull = href + Chat + dd + Nhat, where Nhat = dd·[SR²/(1 − z·dd·SR) − 1]. -/
theorem total_correlation_decomposition (z p c0 dd Sref Chat SR Nhat cfull hfull href : ℝ) (hz : 0 < z) (hp : 0 < p)
    (hc0 : 0 < c0) (hdd : 0 < dd) (hne : 1 - z * c0 ≠ 0) (hne1 : 1 - z * p * Sref ≠ 0)
    (hne2 : 1 - z * dd * SR ≠ 0) (hne3 : 1 - z * cfull ≠ 0) (eSref : Sref = 1 / (1 - z * c0))
    (eChat : Chat = p * Sref ^ 2 / (1 - z * p * Sref)) (eSR : SR = Sref / (1 - z * p * Sref))
    (eNhat : Nhat = dd * (SR ^ 2 / (1 - z * dd * SR) - 1)) (ecfull : cfull = c0 + p + dd)
    (ehfull : hfull = cfull / (1 - z * cfull)) (ehref : href = c0 / (1 - z * c0)) :
    hfull = href + Chat + dd + Nhat := by
  subst ehref ehfull ecfull eNhat eSR eChat eSref
  grind

/-- In Fourier space, the dimensionless tail p plus the difference between the full fluid's series part hfull − cfull and the hard-sphere series part href − c0 equals Chat + Nhat. -/
theorem tail_plus_change_in_series_part_eq_chain_sums (z p c0 dd Sref Chat SR Nhat cfull hfull href : ℝ) (hz : 0 < z) (hp : 0 < p)
    (hc0 : 0 < c0) (hdd : 0 < dd) (hne : 1 - z * c0 ≠ 0) (hne1 : 1 - z * p * Sref ≠ 0)
    (hne2 : 1 - z * dd * SR ≠ 0) (hne3 : 1 - z * cfull ≠ 0) (eSref : Sref = 1 / (1 - z * c0))
    (eChat : Chat = p * Sref ^ 2 / (1 - z * p * Sref)) (eSR : SR = Sref / (1 - z * p * Sref))
    (eNhat : Nhat = dd * (SR ^ 2 / (1 - z * dd * SR) - 1)) (ecfull : cfull = c0 + p + dd)
    (ehfull : hfull = cfull / (1 - z * cfull)) (ehref : href = c0 / (1 - z * c0)) :
    p + (hfull - cfull) - (href - c0) = Chat + Nhat := by
  subst ehref ehfull ecfull eNhat eSR eChat eSref
  grind

/-- At a distance where g₀ and C are positive, the EXP approximation g₀·exp(C) minus the optimised random phase approximation g₀ + C equals (g₀ − 1)·C + g₀·(exp(C) − 1 − C). -/
theorem exp_minus_orpa_eq_linear_term_plus_remainder (p y : ℝ) (hp : 0 < p) (hy : 0 < y) :
    y * exp p - (y + p) = (y - 1) * p + y * (exp p - 1 - p) := by
  ring

/-- Dividing the Coulomb form −1/y² by the chain-sum denominator 1 + kap²/y² gives the Debye-screened form −1/(y² + kap²). -/
theorem coulomb_chain_sum_eq_debye_screened_form (kap y : ℝ) (hkap : 0 < kap) (hy : 0 < y) :
    (-1) / y ^ 2 / (1 + kap ^ 2 / y ^ 2) = (-1) / (y ^ 2 + kap ^ 2) := by
  field_simp

end RenormalisedPotentialAndExpApproximationFor
